import Mathlib

/-!
# Phonon bottleneck of the direct process in an erbium-doped wafer

Er³⁺ ions in a wafer are modelled as two-level spins of density Ns. They exchange energy only with resonant phonons, which escape through the faces into a bath at temperature T. There are three isotropic acoustic branches with sound speed vs; om is the angular frequency, and at resonance xs = ħ·om/(k_B·T). With phonon occupation p, an upper-level spin emits at rate A(p + 1) and a lower-level spin absorbs at rate Ap, where A is the spontaneous emission rate.

T1s = tanh(xs/2)/A is the intrinsic spin-lattice relaxation time, tps is the phonon escape time, and bs = (Ns/M)·tanh²(xs/2) is the ratio of the heat capacities of spins and resonant phonons, M being the density of resonant modes. After a weak pulse, the linearized rate equations give recovery time constants τ that are the roots of τ² − (T1s + (1 + bs)·tps)·τ + T1s·tps.
-/

open Real

namespace PhononBottleneckOfTheDirectProcess

/-- For three acoustic branches, the number of modes per unit volume below om is 3·(4π/3)·(om/vs)³/(2π)³. Its derivative with respect to om is 3·om²/(2π²·vs³). -/
theorem acoustic_mode_density_per_angular_frequency (om vs : ℝ) (hom : 0 < om) (hvs : 0 < vs) :
    deriv (fun om ↦ 3 * (4 * π / 3) * (om / vs) ^ 3 / (2 * π) ^ 3) om = 3 * om ^ 2 / (2 * π ^ 2 * vs ^ 3) := by
  have hder : HasDerivAt (fun om ↦ 3 * (4 * π / 3) * (om / vs) ^ 3 / (2 * π) ^ 3) _ om :=
    ((((hasDerivAt_id' _).div_const vs).fun_pow 3).const_mul (3 * (4 * π / 3))).div_const ((2 * π) ^ 3)
  rw [hder.deriv]
  grind

/-- With the Bose occupation p₀ = 1/(exp(xs) − 1) and the Boltzmann upper-level population N₂ = Ns/(exp(xs) + 1), the emission and absorption terms are equal: (p₀ + 1)·N₂ = p₀·(Ns − N₂). -/
theorem emission_balances_absorption_in_equilibrium (xs Ns : ℝ) (hxs : 0 < xs) (hNs : 0 < Ns) (hne : exp xs - 1 ≠ 0) :
    (1 / (exp xs - 1) + 1) * Ns / (exp xs + 1) = 1 / (exp xs - 1) * (Ns - Ns / (exp xs + 1)) := by
  field_simp
  ring

/-- At τ = tps, the phonon escape time, the quadratic for the recovery time constants takes the value −bs·tps². -/
theorem time_constant_quadratic_at_escape_time (T1s tps bs : ℝ) (hT1s : 0 < T1s) (htps : 0 < tps) (hbs : 0 < bs) :
    tps ^ 2 - (T1s + (1 + bs) * tps) * tps + T1s * tps = (-bs) * tps ^ 2 := by
  ring

end PhononBottleneckOfTheDirectProcess
